import Mathlib

/-!
# Force of a thin liquid bridge between a sphere and a flat wafer

A thin, axially symmetric liquid bridge of fixed volume V joins a rigid sphere of radius Rs to a flat wafer. D is the gap under the sphere's lowest point. The liquid is at rest, its weight is neglected, and its surface tension is s. The contact angles, measured through the liquid, stay at t1 on the sphere and t2 on the wafer, with cos t1 + cos t2 > 0. The wetted radius is much larger than D and much smaller than Rs.

The following leading-order expressions are taken as given. The gap at the bridge's edge is Hs = √(D² + V/(π Rs)). The Laplace pressure gives the attractive force Fs = 2π Rs s (cos t1 + cos t2)(1 − D/Hs). The wetting energy is −2π Rs s (cos t1 + cos t2)(Hs − D), up to a constant.
-/

open Real

namespace ForceOfAThinLiquidBridge

/-- For a positive gap D, the derivative of the wetting energy with respect to D, at fixed volume and contact angles, equals the force Fs obtained from the Laplace pressure. -/
theorem wetting_energy_derivative_eq_bridge_force (Rs D V s t1 t2 Hs Fs : ℝ) (hRs : 0 < Rs) (hD : 0 < D) (hV : 0 < V) (hs : 0 < s)
    (ht1 : 0 < t1) (ht2 : 0 < t2) (eHs : Hs = √(D ^ 2 + V / (π * Rs)))
    (eFs : Fs = 2 * π * Rs * s * (cos t1 + cos t2) * (1 - D / Hs)) :
    deriv (fun D ↦ (-2) * π * Rs * s * (cos t1 + cos t2) * (√(D ^ 2 + V / (π * Rs)) - D)) D = Fs := by
  subst eFs eHs
  have hder : HasDerivAt (fun D ↦ (-2) * π * Rs * s * (cos t1 + cos t2) * (√(D ^ 2 + V / (π * Rs)) - D)) _ D :=
    (((((hasDerivAt_id' _).fun_pow 2).add_const (V / (π * Rs))).sqrt (by positivity)).fun_sub (hasDerivAt_id' _)).const_mul ((-2) * π * Rs * s * (cos t1 + cos t2))
  rw [hder.deriv]
  ring

/-- At contact, D = 0, the expression for the force reduces to 2π Rs s (cos t1 + cos t2), whatever the positive volume V of the bridge. -/
theorem contact_force_independent_of_volume (Rs V s t1 t2 : ℝ) (hRs : 0 < Rs) (hV : 0 < V) (hs : 0 < s) (ht1 : 0 < t1) (ht2 : 0 < t2)
    (hne : √(0 ^ 2 + V / (π * Rs)) ≠ 0) :
    2 * π * Rs * s * (cos t1 + cos t2) * (1 - 0 / √(0 ^ 2 + V / (π * Rs))) = 2 * π * Rs * s * (cos t1 + cos t2) := by
  ring

end ForceOfAThinLiquidBridge
